import Mathlib

/-!
# Level-one norms of a spinning primary in conformal field theory

In a conformally invariant theory in Euclidean space of dimension n, a primary operator of scaling dimension De is a traceless symmetric tensor of rank l ≥ 1 (its spin). It creates orthonormal states at the origin, and acting on them once with the translation generators P_μ gives the level-one states. In radial quantisation the adjoint of P_μ is the special conformal generator K_μ. The matrix of overlaps of the level-one states then has the eigenvalue 2·De + C_R − C(l) − C(1) on each irreducible part R of the product of a vector with the spin-l tensor. Here C_R is the quadratic Casimir value of R under rotations, and C(s) = s(s + n − 2) is its value for spin s, so that C(1) = n − 1. This eigenvalue formula and the Casimir values are premises.
-/

open Real

namespace LevelOneNormsOfASpinning

/-- With the Casimir values inserted, the eigenvalue of the level-one overlap matrix on the part of spin l + 1 is 2(De + l). -/
theorem level_one_eigenvalue_spin_l_add_one (De n l : ℝ) (hDe : 0 < De) (hn : 0 < n) (hl : 0 < l) :
    2 * De + (l + 1) * (l + n - 1) - l * (l + n - 2) - (n - 1) = 2 * (De + l) := by
  ring

/-- With the Casimir values inserted, the eigenvalue of the level-one overlap matrix on the part of spin l − 1 is 2(De − l − n + 2). -/
theorem level_one_eigenvalue_spin_l_sub_one (De n l : ℝ) (hDe : 0 < De) (hn : 0 < n) (hl : 0 < l) :
    2 * De + (l - 1) * (l + n - 3) - l * (l + n - 2) - (n - 1) = 2 * (De - l - n + 2) := by
  ring

end LevelOneNormsOfASpinning
